import Mathlib

/-!
# Stage-2 pressure and its line-of-sight floor in differential pumping

Gas enters stage 1 of a vacuum system through a small aperture and can pass through a second, coaxial aperture into stage 2. The throughput entering stage 1 is q (molecular current times kT, with T the wall temperature). A fraction f of it flies straight through the second aperture. The stages are pumped at speeds s1 and s2, and g is the conductance of the second aperture, the same in both directions.

Premises: the state is steady, molecules fly without collisions, and they join the background gas of a stage once they strike its walls. The direct beam strikes walls in stage 2 before it can be pumped. Walls neither store nor release gas on balance, and return flow through the first aperture is neglected.

The balances then give the stage-2 background pressure p₂ = q(f·s1 + g)/(s1·s2 + g(s1 + s2)). Its floor, approached for s1 → ∞, is f·q/(s2 + g).
-/

open Real

namespace StagePressureAndItsLineOf

/-- The derivative of the stage-2 background pressure with respect to the stage-1 pumping speed s1, with q, f, g and s2 held fixed, is −q·g·((1 − f)·s2 + g)/(s1·s2 + g(s1 + s2))². -/
theorem deriv_stage_two_pressure_wrt_stage_one_pump_speed (s1 s2 g f q : ℝ) (hs1 : 0 < s1) (hs2 : 0 < s2) (hg : 0 < g) (hf : 0 < f) (hq : 0 < q) :
    deriv (fun s1 ↦ q * (f * s1 + g) / (s1 * s2 + g * (s1 + s2))) s1 = (-q) * g * ((1 - f) * s2 + g) / (s1 * s2 + g * (s1 + s2)) ^ 2 := by
  have hder : HasDerivAt (fun s1 ↦ q * (f * s1 + g) / (s1 * s2 + g * (s1 + s2))) _ s1 :=
    ((((hasDerivAt_id' _).const_mul f).add_const g).const_mul q).fun_div (((hasDerivAt_id' _).mul_const s2).fun_add (((hasDerivAt_id' _).add_const s2).const_mul g)) (by positivity)
  rw [hder.deriv]
  ring

/-- The relative excess of the stage-2 background pressure over its floor, p₂ divided by the floor minus one, equals (g/f)·((1 − f)·s2 + g)/(s1·s2 + g(s1 + s2)). -/
theorem relative_excess_of_stage_two_pressure_over_floor (s1 s2 g f : ℝ) (hs1 : 0 < s1) (hs2 : 0 < s2) (hg : 0 < g) (hf : 0 < f) :
    (f * s1 + g) * (s2 + g) / (f * (s1 * s2 + g * (s1 + s2))) - 1 = g / f * ((1 - f) * s2 + g) / (s1 * s2 + g * (s1 + s2)) := by
  field_simp
  ring

end StagePressureAndItsLineOf
